import Mathlib

/-!
# Fang–Howard envelope and acoustic-phonon mobility slopes in a SiC inversion channel

Electrons in a SiC inversion channel occupy a single subband with the Fang–Howard envelope √(b³/2)·z·exp(−bz/2). Here z is the depth below the oxide interface and b is the confinement parameter, an inverse length equal to 3 divided by the mean electron depth. The electron sheet density is nn, and Nd is the number of depletion charges per area, held fixed.

The acoustic-phonon mobility is taken to vary as (Nd + 11nn/32)^(−1/3), so its logarithm is −log(Nd + 11nn/32)/3 up to an additive constant. The field averaged over the electrons is taken to be proportional to Nd + nn/2, so its logarithm is log(Nd + nn/2) up to an additive constant.
-/

open Real

namespace FangHowardEnvelopeAndAcousticPhonon

/-- The derivative of the Fang–Howard envelope with respect to depth z is √(b³/2)·(1 − bz/2)·exp(−bz/2). -/
theorem deriv_fang_howard_envelope (z b : ℝ) (hz : 0 < z) (hb : 0 < b) :
    deriv (fun z ↦ √(b ^ 3 / 2) * z * exp ((-b) * z / 2)) z = √(b ^ 3 / 2) * (1 - b * z / 2) * exp ((-b) * z / 2) := by
  have hder : HasDerivAt (fun z ↦ √(b ^ 3 / 2) * z * exp ((-b) * z / 2)) _ z :=
    ((hasDerivAt_id' _).const_mul (√(b ^ 3 / 2))).fun_mul (((hasDerivAt_id' _).const_mul (-b)).div_const 2).exp
  rw [hder.deriv]
  ring

/-- At fixed depletion charge, the logarithmic slope of the mobility against the electron sheet density is −(11nn/32) / (3(Nd + 11nn/32)). -/
theorem mobility_log_slope_vs_electron_density (Nd nn : ℝ) (hNd : 0 < Nd) (hnn : 0 < nn) :
    nn * deriv (fun nn ↦ (-log (Nd + 11 * nn / 32)) / 3) nn = (-(11 * nn / 32)) / (3 * (Nd + 11 * nn / 32)) := by
  have hder : HasDerivAt (fun nn ↦ (-log (Nd + 11 * nn / 32)) / 3) _ nn :=
    (((((hasDerivAt_id' _).const_mul 11).div_const 32).const_add Nd).log (by positivity)).fun_neg.div_const 3
  rw [hder.deriv]
  field_simp

/-- At fixed depletion charge, the logarithmic slope of the mobility against the field averaged over the electrons is −(11/48)·(Nd + nn/2)/(Nd + 11nn/32). -/
theorem mobility_log_slope_vs_mean_field (Nd nn : ℝ) (hNd : 0 < Nd) (hnn : 0 < nn)
    (hne : deriv (fun nn ↦ log (Nd + nn / 2)) nn ≠ 0) :
    deriv (fun nn ↦ (-log (Nd + 11 * nn / 32)) / 3) nn / deriv (fun nn ↦ log (Nd + nn / 2)) nn = (-11) / 48 * (Nd + nn / 2) / (Nd + 11 * nn / 32) := by
  have hder1 : HasDerivAt (fun nn ↦ (-log (Nd + 11 * nn / 32)) / 3) _ nn :=
    (((((hasDerivAt_id' _).const_mul 11).div_const 32).const_add Nd).log (by positivity)).fun_neg.div_const 3
  have hder2 : HasDerivAt (fun nn ↦ log (Nd + nn / 2)) _ nn :=
    (((hasDerivAt_id' _).div_const 2).const_add Nd).log (by positivity)
  rw [hder1.deriv, hder2.deriv]
  field_simp
  ring

end FangHowardEnvelopeAndAcousticPhonon
